import Mathlib

/-!
# Adsorption with a surface reaction on sites of uniformly spread binding energy

Gas at pressure P adsorbs on non-interacting sites, one molecule per site. Binding energies exceed that of the weakest site by ε, spread uniformly from 0 to W. Adsorbed molecules desorb or react. The adsorption constant k_a and reaction constant k_r are the same on all sites; the desorption constant is k_d0 exp(−ε/(k_B T)).

The symbols are x = k_a P/k_d0, r = k_r/k_d0, w = W/(k_B T) and, for a single site, q = exp(−ε/(k_B T)). The steady-state occupation of a site is x/(x + r + q); adsorption equilibrium means r = 0. thE is the mean coverage in equilibrium, and ordE = d ln thE/d ln x is its pressure order. With reaction, the mean coverage is x/(x + r) · ln[(1 + (x + r)e^w)/(1 + x + r)]/w.
-/

open Real

namespace AdsorptionWithASurfaceReactionOn

/-- For the equilibrium coverage thE of a uniform energy spread, the pressure order ordE is the difference between the equilibrium occupations of the strongest and the weakest site, divided by w · thE. -/
theorem equilibrium_pressure_order_eq (x w thE ordE : ℝ) (hx : 0 < x) (hw : 0 < w) (hne : thE ≠ 0) (hne1 : w * thE ≠ 0)
    (ethE : thE = log ((1 + x * exp w) / (1 + x)) / w)
    (eordE : ordE = x * deriv (fun x ↦ log ((1 + x * exp w) / (1 + x)) / w) x / thE) :
    ordE = (x * exp w / (1 + x * exp w) - x / (1 + x)) / (w * thE) := by
  subst eordE ethE
  have hder : HasDerivAt (fun x ↦ log ((1 + x * exp w) / (1 + x)) / w) _ x :=
    (((((hasDerivAt_id' _).mul_const (exp w)).const_add 1).fun_div ((hasDerivAt_id' _).const_add 1) (by positivity)).log (by positivity)).div_const w
  rw [hder.deriv]
  field_simp

/-- The equilibrium occupation of a site exceeds its steady-state occupation with reaction by r/x times the product of the two occupations. -/
theorem site_occupation_loss_eq (x r q : ℝ) (hx : 0 < x) (hr : 0 < r) (hq : 0 < q) :
    x / (x + q) - x / (x + r + q) = r / x * (x / (x + q)) * (x / (x + r + q)) := by
  field_simp
  ring

/-- The derivative of a site's equilibrium occupation with respect to ln x is the occupation times the empty fraction. -/
theorem langmuir_site_log_derivative (x q : ℝ) (hx : 0 < x) (hq : 0 < q) :
    x * deriv (fun x ↦ x / (x + q)) x = x / (x + q) * (1 - x / (x + q)) := by
  have hder : HasDerivAt (fun x ↦ x / (x + q)) _ x :=
    (hasDerivAt_id' _).fun_div ((hasDerivAt_id' _).add_const q) (by positivity)
  rw [hder.deriv]
  field_simp

/-- The derivative of the mean coverage with respect to r, taken at r = 0 with x fixed, is −thE · (1 − ordE)/x. -/
theorem coverage_deriv_reaction_at_zero (x w thE ordE : ℝ) (hx : 0 < x) (hw : 0 < w) (hne : thE ≠ 0) (hne1 : x + 0 ≠ 0)
    (hne2 : 1 + x + 0 ≠ 0) (ethE : thE = log ((1 + x * exp w) / (1 + x)) / w)
    (eordE : ordE = x * deriv (fun x ↦ log ((1 + x * exp w) / (1 + x)) / w) x / thE) :
    deriv (fun r ↦ x / (x + r) * log ((1 + (x + r) * exp w) / (1 + x + r)) / w) 0 = (-thE) * (1 - ordE) / x := by
  subst eordE ethE
  have hder1 : HasDerivAt (fun r ↦ x / (x + r) * log ((1 + (x + r) * exp w) / (1 + x + r)) / w) _ 0 :=
    (((hasDerivAt_const _ x).fun_div ((hasDerivAt_id' _).const_add x) (by positivity)).fun_mul ((((((hasDerivAt_id' _).const_add x).mul_const (exp w)).const_add 1).fun_div ((hasDerivAt_id' _).const_add (1 + x)) (by positivity)).log (by positivity))).div_const w
  have hder2 : HasDerivAt (fun x ↦ log ((1 + x * exp w) / (1 + x)) / w) _ x :=
    (((((hasDerivAt_id' _).mul_const (exp w)).const_add 1).fun_div ((hasDerivAt_id' _).const_add 1) (by positivity)).log (by positivity)).div_const w
  rw [hder1.deriv, hder2.deriv]
  grind

end AdsorptionWithASurfaceReactionOn
